import Mathlib

/-!
# Coverage rate of a crystal terrace filled by nucleating islands

A flat crystal terrace, empty at time zero, fills with islands one layer high. Nuclei appear randomly and independently at the constant rate Js per unit uncovered area and unit time. Each spreads from zero radius as a circle with constant step speed vv. At time t the uncovered fraction is Q = exp(−π·Js·vv²·t³/3) and the coverage is θ = 1 − Q. Counting islands as overlapping discs, including fictitious ones born on covered ground, the total rim length per unit area is Λ = π·Js·vv·t². On average at most Js·t islands exist per unit area, none with radius above vv·t, so moving steps can raise the coverage at a rate of at most 2π·Js·vv²·t². Omitting the factor 1/3 gives the wrong coverage θw = 1 − exp(−π·Js·vv²·t³). The theorems take these expressions as given, with Js, vv and t positive.
-/

open Real

namespace CoverageRateOfACrystalTerrace

/-- The time derivative of the wrong coverage θw, divided by the bound 2π·Js·vv²·t², equals (3/2)·(1 − θw). -/
theorem wrong_coverage_rate_over_bound_eq_three_halves_uncovered (Js vv t : ℝ) (hJs : 0 < Js) (hvv : 0 < vv) (ht : 0 < t) :
    deriv (fun t ↦ 1 - exp ((-π) * Js * vv ^ 2 * t ^ 3)) t / (2 * π * Js * vv ^ 2 * t ^ 2) = 3 / 2 * exp ((-π) * Js * vv ^ 2 * t ^ 3) := by
  have hder : HasDerivAt (fun t ↦ 1 - exp ((-π) * Js * vv ^ 2 * t ^ 3)) _ t :=
    (((hasDerivAt_id' _).fun_pow 3).const_mul ((-π) * Js * vv ^ 2)).exp.const_sub 1
  rw [hder.deriv]
  field_simp
  ring

/-- The time derivative of the coverage θ equals the step speed vv times the total rim length per unit area Λ times the uncovered fraction Q. -/
theorem coverage_rate_eq_speed_mul_rim_length_mul_uncovered (Js vv t : ℝ) (hJs : 0 < Js) (hvv : 0 < vv) (ht : 0 < t) :
    deriv (fun t ↦ 1 - exp ((-π) * Js * vv ^ 2 * t ^ 3 / 3)) t = vv * (π * Js * vv * t ^ 2) * exp ((-π) * Js * vv ^ 2 * t ^ 3 / 3) := by
  have hder : HasDerivAt (fun t ↦ 1 - exp ((-π) * Js * vv ^ 2 * t ^ 3 / 3)) _ t :=
    ((((hasDerivAt_id' _).fun_pow 3).const_mul ((-π) * Js * vv ^ 2)).div_const 3).exp.const_sub 1
  rw [hder.deriv]
  ring

/-- The time derivative of the coverage θ, divided by the bound 2π·Js·vv²·t², equals half the uncovered fraction Q. -/
theorem coverage_rate_over_bound_eq_half_uncovered (Js vv t : ℝ) (hJs : 0 < Js) (hvv : 0 < vv) (ht : 0 < t) :
    deriv (fun t ↦ 1 - exp ((-π) * Js * vv ^ 2 * t ^ 3 / 3)) t / (2 * π * Js * vv ^ 2 * t ^ 2) = exp ((-π) * Js * vv ^ 2 * t ^ 3 / 3) / 2 := by
  have hder : HasDerivAt (fun t ↦ 1 - exp ((-π) * Js * vv ^ 2 * t ^ 3 / 3)) _ t :=
    ((((hasDerivAt_id' _).fun_pow 3).const_mul ((-π) * Js * vv ^ 2)).div_const 3).exp.const_sub 1
  rw [hder.deriv]
  field_simp
  ring

end CoverageRateOfACrystalTerrace
